import Mathlib

/-!
# Capacitance matching of a photodiode and a transistor gate with a series impedance

A photodiode (current source with parallel capacitance Cd) drives a field-effect transistor's noiseless gate capacitance Cg, directly or through a series resistance Rx and inductance Lx. Signals are small, with angular frequency w; kT is Boltzmann's constant times temperature. The transconductance is wt·Cg; the angular transit frequency wt and noise factor gn stay fixed as transistor width changes Cg. The two noise sources are uncorrelated: channel current noise and resistor voltage noise, with one-sided spectral densities 4·kT·gn·wt·Cg and 4·kT·Rx.

The input-referred noise current spectral density is Sone for direct connection and Sfull with the series impedance; both formulas, from Kirchhoff's laws, are taken as given. The reference density is Sref = 16·kT·gn·w²·Cd/wt. Dimensionless quantities are x = Cg/Cd, a = w²·Lx·Cd, b = w·Rx·Cd, mm = √((1−a)²+b²), Fx = Sfull/Sref, and rr = wt·Rx·Cd/(4·gn), the resistor noise's contribution to Fx.
-/

open Real

namespace CapacitanceMatchingOfAPhotodiodeAnd

/-- For a direct connection, the input-referred noise density equals Sref times the factor 1 + (Cg − Cd)²/(4·Cd·Cg). -/
theorem direct_noise_eq_reference_times_mismatch_factor (w Cd Cg kT gn wt Sone Sref : ℝ) (hw : 0 < w) (hCd : 0 < Cd) (hCg : 0 < Cg)
    (hkT : 0 < kT) (hgn : 0 < gn) (hwt : 0 < wt)
    (eSone : Sone = 4 * kT * gn * w ^ 2 * (Cd + Cg) ^ 2 / (wt * Cg))
    (eSref : Sref = 16 * kT * gn * w ^ 2 * Cd / wt) :
    Sone = Sref * (1 + (Cg - Cd) ^ 2 / (4 * Cd * Cg)) := by
  subst eSref eSone
  field_simp
  ring

/-- For a direct connection, the derivative of the input-referred noise density with respect to the gate capacitance vanishes at Cg = Cd. -/
theorem direct_noise_stationary_at_equal_capacitances (w Cd kT gn wt : ℝ) (hw : 0 < w) (hCd : 0 < Cd) (hkT : 0 < kT) (hgn : 0 < gn)
    (hwt : 0 < wt) :
    deriv (fun Cg ↦ 4 * kT * gn * w ^ 2 * (Cd + Cg) ^ 2 / (wt * Cg)) Cd = 0 := by
  have hder : HasDerivAt (fun Cg ↦ 4 * kT * gn * w ^ 2 * (Cd + Cg) ^ 2 / (wt * Cg)) _ Cd :=
    ((((hasDerivAt_id' _).const_add Cd).fun_pow 2).const_mul (4 * kT * gn * w ^ 2)).fun_div ((hasDerivAt_id' _).const_mul wt) (by positivity)
  rw [hder.deriv]
  ring

/-- For a direct connection with equal gate and diode capacitances, the input-referred noise density equals Sref. -/
theorem direct_noise_at_equal_capacitances_eq_reference (w Cd kT gn wt Sref : ℝ) (hw : 0 < w) (hCd : 0 < Cd) (hkT : 0 < kT) (hgn : 0 < gn)
    (hwt : 0 < wt) (eSref : Sref = 16 * kT * gn * w ^ 2 * Cd / wt) :
    4 * kT * gn * w ^ 2 * (Cd + Cd) ^ 2 / (wt * Cd) = Sref := by
  subst eSref
  field_simp
  ring

/-- With the series resistance and inductance set to zero, the formula for the noise density with a series impedance reduces to the direct-connection density Sone. -/
theorem series_noise_at_zero_impedance_eq_direct_noise (w Cd Cg kT gn wt Sone : ℝ) (hw : 0 < w) (hCd : 0 < Cd) (hCg : 0 < Cg) (hkT : 0 < kT)
    (hgn : 0 < gn) (hwt : 0 < wt)
    (eSone : Sone = 4 * kT * gn * w ^ 2 * (Cd + Cg) ^ 2 / (wt * Cg)) :
    4 * kT * 0 * w ^ 2 * Cd ^ 2 + 4 * kT * gn * w ^ 2 * ((Cd + Cg - w ^ 2 * 0 * Cd * Cg) ^ 2 + (w * 0 * Cd * Cg) ^ 2) / (wt * Cg) = Sone := by
  subst eSone
  ring

/-- With a series impedance, the ratio Sfull/Sref equals rr + (1/x + 2(1 − a) + ((1 − a)² + b²)·x)/4, with x, a, b and rr written out in circuit quantities. -/
theorem series_noise_in_dimensionless_form (w Cd Cg Lx Rx kT gn wt Sfull Sref : ℝ) (hw : 0 < w) (hCd : 0 < Cd) (hCg : 0 < Cg)
    (hLx : 0 < Lx) (hRx : 0 < Rx) (hkT : 0 < kT) (hgn : 0 < gn) (hwt : 0 < wt)
    (eSfull : Sfull = 4 * kT * Rx * w ^ 2 * Cd ^ 2 + 4 * kT * gn * w ^ 2 * ((Cd + Cg - w ^ 2 * Lx * Cd * Cg) ^ 2 + (w * Rx * Cd * Cg) ^ 2) / (wt * Cg))
    (eSref : Sref = 16 * kT * gn * w ^ 2 * Cd / wt) :
    Sfull / Sref = wt * Rx * Cd / (4 * gn) + (Cd / Cg + 2 * (1 - w ^ 2 * Lx * Cd) + ((1 - w ^ 2 * Lx * Cd) ^ 2 + (w * Rx * Cd) ^ 2) * Cg / Cd) / 4 := by
  subst eSref eSfull
  field_simp
  ring

/-- The normalized noise density Fx is the sum of rr + (1 − a + mm)/2, which does not depend on the capacitance ratio x, and the mismatch term (1 − mm·x)²/(4x). -/
theorem normalized_noise_completed_square (x a b rr mm Fx : ℝ) (hx : 0 < x) (ha : 0 < a) (hb : 0 < b) (hrr : 0 < rr)
    (emm : mm = √((1 - a) ^ 2 + b ^ 2))
    (eFx : Fx = rr + (1 / x + 2 * (1 - a) + mm ^ 2 * x) / 4) :
    Fx = rr + (1 - a + mm) / 2 + (1 - mm * x) ^ 2 / (4 * x) := by
  subst eFx emm
  field_simp
  ring

/-- For nonzero mm, the derivative of the normalized noise density with respect to the capacitance ratio x vanishes at x = 1/mm, that is, at Cg = Cd/mm. -/
theorem normalized_noise_stationary_at_ratio_inv_mm (a b rr mm : ℝ) (ha : 0 < a) (hb : 0 < b) (hrr : 0 < rr) (hne : 1 / mm ≠ 0)
    (hne1 : mm ≠ 0) (emm : mm = √((1 - a) ^ 2 + b ^ 2)) :
    deriv (fun x ↦ rr + (1 / x + 2 * (1 - a) + (√((1 - a) ^ 2 + b ^ 2)) ^ 2 * x) / 4) (1 / mm) = 0 := by
  subst emm
  have hder : HasDerivAt (fun x ↦ rr + (1 / x + 2 * (1 - a) + (√((1 - a) ^ 2 + b ^ 2)) ^ 2 * x) / 4) _ (1 / √((1 - a) ^ 2 + b ^ 2)) :=
    (((((hasDerivAt_const _ 1).fun_div (hasDerivAt_id' _) (by positivity)).add_const (2 * (1 - a))).fun_add ((hasDerivAt_id' _).const_mul ((√((1 - a) ^ 2 + b ^ 2)) ^ 2))).div_const 4).const_add rr
  rw [hder.deriv]
  field_simp
  ring

/-- At the capacitance ratio x = 1/mm, the normalized noise density equals 1 − a + rr plus the remainder b²/(2(mm + 1 − a)), for nonzero denominators. -/
theorem normalized_noise_value_at_ratio_inv_mm (a b rr mm : ℝ) (ha : 0 < a) (hb : 0 < b) (hrr : 0 < rr) (hne : 1 / mm ≠ 0)
    (hne1 : mm ≠ 0) (hne2 : 2 * (mm + 1 - a) ≠ 0) (emm : mm = √((1 - a) ^ 2 + b ^ 2)) :
    rr + (1 / (1 / mm) + 2 * (1 - a) + (√((1 - a) ^ 2 + b ^ 2)) ^ 2 * (1 / mm)) / 4 = 1 - a + rr + b ^ 2 / (2 * (mm + 1 - a)) := by
  subst emm
  grind

end CapacitanceMatchingOfAPhotodiodeAnd
